import Mathlib

/-!
# Thermal displacement spectrum of a drum resonator

The fundamental mode of a drum resonator is modelled as a viscously damped harmonic oscillator in thermal equilibrium, treated classically. Its coordinate is the displacement of the drum centre. Here mm is the effective mass, wr the undamped angular frequency, q the quality factor, and G the thermal energy k_B·T (Boltzmann constant times temperature). The damping coefficient is mm·wr/q, and the thermal force has the one-sided spectral density 4·G·mm·wr/q. At angular frequency ω, the one-sided displacement density per unit ordinary frequency is then 4·G·wr/(mm·q) divided by (wr² − ω²)² + (wr·ω/q)². The symbol r stands for the frequency ratio ω/wr. In terms of r, the denominator of the spectrum is wr⁴ times (1 − r²)² + r²/q².
-/

open Real

namespace ThermalDisplacementSpectrumOfADrum

/-- At ω = wr, the displacement spectral density equals 4·G·q/(mm·wr³). -/
theorem displacement_density_at_undamped_frequency (q wr mm G : ℝ) (hq : 0 < q) (hwr : 0 < wr) (hmm : 0 < mm) (hG : 0 < G)
    (hne : (wr ^ 2 - wr ^ 2) ^ 2 + (wr * wr / q) ^ 2 ≠ 0) :
    4 * G * wr / (mm * q) / ((wr ^ 2 - wr ^ 2) ^ 2 + (wr * wr / q) ^ 2) = 4 * G * q / (mm * wr ^ 3) := by
  field_simp
  ring

/-- At the squared frequency ratio (ω/wr)² = 1 − 1/(2q²), the denominator of the displacement spectrum, divided by wr⁴, equals (1 − 1/(4q²))/q². -/
theorem spectrum_denominator_at_shifted_frequency (q : ℝ) (hq : 0 < q) :
    (1 - (1 - 1 / (2 * q ^ 2))) ^ 2 + (1 - 1 / (2 * q ^ 2)) / q ^ 2 = (1 - 1 / (4 * q ^ 2)) / q ^ 2 := by
  ring

/-- For positive r, the spectral shape 1/((1 − r²)² + r²/q²) multiplied by 1 + r² equals (1 + 1/r²)/((r − 1/r)² + 1/q²). -/
theorem symmetrized_spectrum_integrand_eq (r q : ℝ) (hr : 0 < r) (hq : 0 < q) (hne : (1 - r ^ 2) ^ 2 + r ^ 2 / q ^ 2 ≠ 0)
    (hne1 : (r - 1 / r) ^ 2 + 1 / q ^ 2 ≠ 0) :
    (1 + r ^ 2) / ((1 - r ^ 2) ^ 2 + r ^ 2 / q ^ 2) = (1 + 1 / r ^ 2) / ((r - 1 / r) ^ 2 + 1 / q ^ 2) := by
  field_simp
  ring

end ThermalDisplacementSpectrumOfADrum
